import Mathlib

/-!
# Reference noise and the best bitline capacitance of a DRAM cell

A DRAM cell of capacitance cs, written to 0 or the supply voltage vd, shares its charge with a bitline of capacitance cb precharged to vd/2. Capacitors are linear, noise is classical and thermal, and kt is Boltzmann's constant times temperature. Qt is the total charge on cell and bitline; q is the fluctuating charge shifted from cell to bitline, relative to equal voltages. The read power ratio is the squared mean over the variance of the difference between bitline and reference voltages. The reference has mean vd/2 and is either noiseless or a fixed capacitance Cr with independent noise of variance kt/Cr. Further, x = cb/cs and ep = cs/Cr. With the noisy reference, xs = 2/(1+√(1+8·ep)) is the best x, and gs = 8·xs²/(1+xs)³ is the peak ratio in units of the noiseless peak cs·vd²/(16·kt).
-/

open Real

namespace ReferenceNoiseAndTheBestBitline

/-- For a cell written to vd, the mean bitline voltage after charge sharing exceeds vd/2 by vd/(2(1 + cb/cs)). -/
theorem read_signal_after_charge_sharing (cs cb vd : ℝ) (hcs : 0 < cs) (hcb : 0 < cb) (hvd : 0 < vd) :
    (cs * vd + cb * vd / 2) / (cs + cb) - vd / 2 = vd / (2 * (1 + cb / cs)) := by
  field_simp
  ring

/-- The energy of bitline and cell is that of the total charge Qt on the capacitance cs + cb plus that of the shifted charge q on the series capacitance cs·cb/(cs + cb), with no cross term. -/
theorem energy_splits_into_total_and_shifted_charge_terms (cs cb Qt q : ℝ) (hcs : 0 < cs) (hcb : 0 < cb) (hQt : 0 < Qt) :
    (Qt * cb / (cs + cb) + q) ^ 2 / (2 * cb) + (Qt * cs / (cs + cb) - q) ^ 2 / (2 * cs) = Qt ^ 2 / (2 * (cs + cb)) + q ^ 2 / (2 * cs * cb / (cs + cb)) := by
  field_simp
  ring

/-- The contributions to the bitline voltage variance from the total charge, of variance kt·(cs + cb), and from the shifted charge, of variance kt·cs·cb/(cs + cb), add up to kt/cb. -/
theorem bitline_variance_terms_sum_to_kt_over_cb (cs cb kt : ℝ) (hcs : 0 < cs) (hcb : 0 < cb) (hkt : 0 < kt) :
    kt * (cs + cb) / (cs + cb) ^ 2 + kt * (cs * cb / (cs + cb)) / cb ^ 2 = kt / cb := by
  field_simp
  ring

/-- The squared read signal divided by the bitline variance kt/cb equals vd²·cs²·cb/(4·kt·(cs + cb)²). -/
theorem power_ratio_with_noiseless_reference (cs cb kt vd : ℝ) (hcs : 0 < cs) (hcb : 0 < cb) (hkt : 0 < kt) (hvd : 0 < vd) :
    (vd / (2 * (1 + cb / cs))) ^ 2 / (kt / cb) = vd ^ 2 * cs ^ 2 * cb / (4 * kt * (cs + cb) ^ 2) := by
  field_simp
  ring

/-- With a noiseless reference, the read power ratio equals cs·vd²/(16·kt) times 1 − ((1 − x)/(1 + x))². -/
theorem noiseless_ratio_as_peak_times_one_minus_square (cs kt vd x : ℝ) (hcs : 0 < cs) (hkt : 0 < kt) (hvd : 0 < vd) (hx : 0 < x) :
    (vd / (2 * (1 + x))) ^ 2 / (kt / (x * cs)) = cs * vd ^ 2 / (16 * kt) * (1 - ((1 - x) / (1 + x)) ^ 2) := by
  field_simp
  ring

/-- With the reference variance kt·ep/cs added to the bitline variance, the read power ratio equals cs·vd²/(16·kt) times 4x/((1 + x)²(1 + ep·x)). -/
theorem power_ratio_with_noisy_reference (cs kt vd x ep : ℝ) (hcs : 0 < cs) (hkt : 0 < kt) (hvd : 0 < vd) (hx : 0 < x)
    (hep : 0 < ep) :
    (vd / (2 * (1 + x))) ^ 2 / (kt / (x * cs) + kt * ep / cs) = cs * vd ^ 2 / (16 * kt) * 4 * x / ((1 + x) ^ 2 * (1 + ep * x)) := by
  field_simp
  ring

/-- At fixed ep, the total variance, which is 1/x + ep in units of kt/cs, falls with x at the logarithmic rate −d ln(1/x + ep)/d ln x = 1/(1 + ep·x). -/
theorem logarithmic_decay_rate_of_total_variance (x ep : ℝ) (hx : 0 < x) (hep : 0 < ep) :
    (-x) * deriv (fun x ↦ log (1 / x + ep)) x = 1 / (1 + ep * x) := by
  have hder : HasDerivAt (fun x ↦ log (1 / x + ep)) _ x :=
    (((hasDerivAt_const _ 1).fun_div (hasDerivAt_id' _) (by positivity)).add_const ep).log (by positivity)
  rw [hder.deriv]
  field_simp
  ring

/-- The logarithmic decay rate 1/(1 + ep·x) of the noise power minus the rate 2x/(1 + x) of the signal power equals (1 − x − 2·ep·x²)/((1 + x)(1 + ep·x)). -/
theorem noise_decay_rate_minus_signal_decay_rate (x ep : ℝ) (hx : 0 < x) (hep : 0 < ep) :
    1 / (1 + ep * x) - 2 * x / (1 + x) = (1 - x - 2 * ep * x ^ 2) / ((1 + x) * (1 + ep * x)) := by
  field_simp
  ring

/-- At fixed ep, the derivative with respect to ln x of the logarithm of the read power ratio, taken in units of the noiseless peak, is (1 − x − 2·ep·x²)/((1 + x)(1 + ep·x)). -/
theorem logarithmic_slope_of_power_ratio (x ep : ℝ) (hx : 0 < x) (hep : 0 < ep) :
    x * deriv (fun x ↦ log (4 * x / ((1 + x) ^ 2 * (1 + ep * x)))) x = (1 - x - 2 * ep * x ^ 2) / ((1 + x) * (1 + ep * x)) := by
  have hder : HasDerivAt (fun x ↦ log (4 * x / ((1 + x) ^ 2 * (1 + ep * x)))) _ x :=
    (((hasDerivAt_id' _).const_mul 4).fun_div ((((hasDerivAt_id' _).const_add 1).fun_pow 2).fun_mul (((hasDerivAt_id' _).const_mul ep).const_add 1)) (by positivity)).log (by positivity)
  rw [hder.deriv]
  field_simp
  ring

/-- The capacitance ratio xs = 2/(1 + √(1 + 8·ep)) satisfies xs = 1 − 2·ep·xs², the condition for the slope of the read power ratio to vanish. -/
theorem best_capacitance_ratio_satisfies_stationarity_condition (ep xs : ℝ) (hep : 0 < ep) (exs : xs = 2 / (1 + √(1 + 8 * ep))) :
    xs = 1 - 2 * ep * xs ^ 2 := by
  subst exs
  grind

/-- The best capacitance ratio xs minus its first-order approximation 1 − 2·ep is exactly 4·ep²·xs²·(1 + xs). -/
theorem first_order_remainder_of_best_capacitance_ratio (ep xs : ℝ) (hep : 0 < ep) (exs : xs = 2 / (1 + √(1 + 8 * ep))) :
    xs - (1 - 2 * ep) = 4 * ep ^ 2 * xs ^ 2 * (1 + xs) := by
  subst exs
  grind

/-- The relative peak ratio gs minus its first-order approximation 1 − ep is exactly 2·ep²·xs²·(1 + 4·xs + 5·xs² − 2·xs³)/(1 + xs)³. -/
theorem first_order_remainder_of_peak_ratio (ep xs gs : ℝ) (hep : 0 < ep) (exs : xs = 2 / (1 + √(1 + 8 * ep)))
    (egs : gs = 8 * xs ^ 2 / (1 + xs) ^ 3) :
    gs - (1 - ep) = 2 * ep ^ 2 * xs ^ 2 * (1 + 4 * xs + 5 * xs ^ 2 - 2 * xs ^ 3) / (1 + xs) ^ 3 := by
  subst egs exs
  grind

end ReferenceNoiseAndTheBestBitline
